import Mathlib

/-!
# Isotropic harmonic oscillator: generating function and the algebra of ⟨r⁴⟩

The isotropic oscillator has H = (−∇² + r²)/2, with lengths in units of √(ħ/Mω) (mass M, frequency ω) and energies in ħω.

The first theorem is two-dimensional: x, y are the coordinates, and z, w the corresponding parameters, taken real, of the eigenfunctions' generating function Phi = exp(−(x² + y²)/2 + √2(zx + wy) − (z² + w²)/2)/√π. aPhi is the lowering operator (y + ∂/∂y)/√2 applied to Phi.

The second is three-dimensional: x is the radial quantum number, y the angular momentum quantum number l, and N = 2x + y the level. From the Laguerre recurrence, r² is taken to have the diagonal element N + 3/2 and two off-diagonal elements with squares x(x + y + 1/2) and (x + 1)(x + y + 3/2). The three elements' squares sum to ⟨r⁴⟩.
-/

open Real

namespace IsotropicHarmonicOscillatorGeneratingFunctionAnd

/-- For positive x, y, z and w, applying the lowering operator (y + ∂/∂y)/√2 to the two-dimensional generating function Phi gives w times Phi. -/
theorem lowering_operator_multiplies_generating_function_by_parameter (x y z w Phi aPhi : ℝ) (hx : 0 < x) (hy : 0 < y) (hz : 0 < z) (hw : 0 < w)
    (ePhi : Phi = exp ((-(x ^ 2 + y ^ 2)) / 2 + √2 * (z * x + w * y) - (z ^ 2 + w ^ 2) / 2) / √π)
    (eaPhi : aPhi = (y * Phi + deriv (fun y ↦ exp ((-(x ^ 2 + y ^ 2)) / 2 + √2 * (z * x + w * y) - (z ^ 2 + w ^ 2) / 2) / √π) y) / √2) :
    aPhi = w * Phi := by
  subst eaPhi ePhi
  have hder : HasDerivAt (fun y ↦ exp ((-(x ^ 2 + y ^ 2)) / 2 + √2 * (z * x + w * y) - (z ^ 2 + w ^ 2) / 2) / √π) _ y :=
    ((((((hasDerivAt_id' _).fun_pow 2).const_add (x ^ 2)).fun_neg.div_const 2).fun_add ((((hasDerivAt_id' _).const_mul w).const_add (z * x)).const_mul (√2))).sub_const ((z ^ 2 + w ^ 2) / 2)).exp.div_const (√π)
  rw [hder.deriv]
  field_simp
  ring

/-- For positive radial quantum number x and angular momentum l = y, the expressions for the squares of the three matrix elements of r² add up to [3(N + 3/2)² − l(l + 1) + 3/4]/2, where N = 2x + y. -/
theorem sum_of_squared_r_sq_matrix_elements (x y : ℝ) (hx : 0 < x) (hy : 0 < y) :
    (2 * x + y + 3 / 2) ^ 2 + x * (x + y + 1 / 2) + (x + 1) * (x + y + 3 / 2) = (3 * (2 * x + y + 3 / 2) ^ 2 - y * (y + 1) + 3 / 4) / 2 := by
  ring

end IsotropicHarmonicOscillatorGeneratingFunctionAnd
